import Mathlib

/-!
# Residual strain energy of a thick film above two dislocation arrays

A film of thickness hs lies on a semi-infinite substrate. Both are isotropic and linear elastic with shear modulus Gs and Poisson ratio v. The film surface is free, so the mean stress normal to the film is zero. The magnitude of the film's in-plane strain, equal in both directions, is fs when the film is fully coherent and xs after relaxation.

The interface holds two orthogonal arrays of edge dislocations with Burgers vectors of magnitude bs in the interface. Both have spacing p, much larger than the core radius and much smaller than hs, and fs − xs = bs/p. The energy per length of dislocation line is taken as Gs·bs²·log(cs·p/bs)/(4π(1 − v)), where the dimensionless constant cs contains the core contribution.
-/

open Real

namespace ResidualStrainEnergyOfAThick

/-- The isotropic elastic energy density for two equal in-plane strains xs and the normal strain −2v·xs/(1 − v) equals 2Gs(1 + v)xs²/(1 − v). -/
theorem strain_energy_density_of_equibiaxial_film (Gs v xs : ℝ) (hGs : 0 < Gs) (hv : 0 < v) (hxs : 0 < xs) (hne : 1 - 2 * v ≠ 0)
    (hne1 : 1 - v ≠ 0) :
    2 * Gs * v / (1 - 2 * v) / 2 * (2 * xs - 2 * v * xs / (1 - v)) ^ 2 + Gs * (2 * xs ^ 2 + (2 * v * xs / (1 - v)) ^ 2) = 2 * Gs * (1 + v) * xs ^ 2 / (1 - v) := by
  field_simp
  ring

/-- This is the derivative, with respect to the residual strain xs, of the energy per interface area, which is the sum of the film's mean strain energy and the line energy of both dislocation arrays. -/
theorem deriv_total_energy_wrt_residual_strain (Gs hs bs cs v xs fs : ℝ) (hGs : 0 < Gs) (hhs : 0 < hs) (hbs : 0 < bs) (hcs : 0 < cs)
    (hv : 0 < v) (hxs : 0 < xs) (hfs : 0 < fs) (hne : 1 - v ≠ 0) (hne1 : 2 * π * (1 - v) ≠ 0)
    (hne2 : fs - xs ≠ 0) :
    deriv (fun xs ↦ 2 * Gs * (1 + v) * hs * xs ^ 2 / (1 - v) + Gs * bs * (fs - xs) * log (cs / (fs - xs)) / (2 * π * (1 - v))) xs = 4 * Gs * (1 + v) * hs * xs / (1 - v) - Gs * bs * (log (cs / (fs - xs)) - 1) / (2 * π * (1 - v)) := by
  have hder : HasDerivAt (fun xs ↦ 2 * Gs * (1 + v) * hs * xs ^ 2 / (1 - v) + Gs * bs * (fs - xs) * log (cs / (fs - xs)) / (2 * π * (1 - v))) _ xs :=
    ((((hasDerivAt_id' _).fun_pow 2).const_mul (2 * Gs * (1 + v) * hs)).div_const (1 - v)).fun_add (((((hasDerivAt_id' _).const_sub fs).const_mul (Gs * bs)).fun_mul (((hasDerivAt_const _ cs).fun_div ((hasDerivAt_id' _).const_sub fs) hne2).log (by positivity))).div_const (2 * π * (1 - v)))
  rw [hder.deriv]
  field_simp
  ring

end ResidualStrainEnergyOfAThick
